import Mathlib

/-!
# Inner and outer orbitals in two-electron ions: identities for the open-shell singlet energy

Two nonrelativistic electrons surround a fixed point nucleus of charge Z (atomic units). The trial singlet is the symmetrised product of normalised orbitals proportional to exp(−ar) and exp(−br). Ssq is their squared overlap; Jc and Kx are the direct and exchange repulsion integrals. The integrations are taken as given. With mean exponent zt and relative splitting x, a = zt(1+x), b = zt(1−x), and q = 1−x². The singlet energy is tq·zt² − 2Z·zt + wq·zt, the sum of kinetic energy, nuclear attraction and electron repulsion. Eopt is its value where it is stationary in zt at fixed q. The polynomials Pq and Qq enter through d(tq)/dq = −(1−q)Qq/(1+q³)² and d(wq)/dq = Pq/[8(1+q³)²]. For given q, zs, Zs and Es are the mean exponent, nuclear charge and energy of the solution stationary in both zt and q.
-/

open Real

namespace InnerAndOuterOrbitalsInTwo

/-- For positive exponents, the expression b − b³(2a + b)/(a + b)³ for the direct integral equals the symmetric form ab(a² + 3ab + b²)/(a + b)³. -/
theorem direct_integral_symmetric_form (a b Jc : ℝ) (ha : 0 < a) (hb : 0 < b)
    (eJc : Jc = a * b * (a ^ 2 + 3 * a * b + b ^ 2) / (a + b) ^ 3) :
    b - b ^ 3 * (2 * a + b) / (a + b) ^ 3 = Jc := by
  subst eJc
  field_simp
  ring

/-- When both exponents equal zt > 0, the formula for the direct integral reduces to 5·zt/8. -/
theorem direct_integral_at_equal_exponents (zt : ℝ) (hzt : 0 < zt) :
    zt * zt * (zt ^ 2 + 3 * zt * zt + zt ^ 2) / (zt + zt) ^ 3 = 5 * zt / 8 := by
  field_simp
  ring

/-- For positive exponents, the squared overlap times 5(a + b)/16 equals the exchange integral 20(ab)³/(a + b)⁵. -/
theorem exchange_integral_from_squared_overlap (a b Kx Ssq : ℝ) (ha : 0 < a) (hb : 0 < b) (eKx : Kx = 20 * (a * b) ^ 3 / (a + b) ^ 5)
    (eSsq : Ssq = 64 * (a * b) ^ 3 / (a + b) ^ 6) :
    Ssq * 5 * (a + b) / 16 = Kx := by
  subst eSsq eKx
  field_simp
  ring

/-- For a = zt(1 + x) and b = zt(1 − x) with zt and x positive, the squared overlap 64(ab)³/(a + b)⁶ equals (1 − x²)³, that is, q³. -/
theorem squared_overlap_eq_q_cubed (zt x : ℝ) (hzt : 0 < zt) (hx : 0 < x) (hne : (zt * (1 + x) + zt * (1 - x)) ^ 6 ≠ 0) :
    64 * (zt * (1 + x) * (zt * (1 - x))) ^ 3 / (zt * (1 + x) + zt * (1 - x)) ^ 6 = (1 - x ^ 2) ^ 3 := by
  field_simp
  ring

/-- For a = zt(1 + x) and b = zt(1 − x) with zt and x positive, the formula for the direct integral becomes zt(1 − x²)(5 − x²)/8. -/
theorem direct_integral_in_mean_exponent_and_splitting (zt x : ℝ) (hzt : 0 < zt) (hx : 0 < x) (hne : (zt * (1 + x) + zt * (1 - x)) ^ 3 ≠ 0) :
    zt * (1 + x) * (zt * (1 - x)) * ((zt * (1 + x)) ^ 2 + 3 * (zt * (1 + x)) * (zt * (1 - x)) + (zt * (1 - x)) ^ 2) / (zt * (1 + x) + zt * (1 - x)) ^ 3 = zt * (1 - x ^ 2) * (5 - x ^ 2) / 8 := by
  field_simp
  ring

/-- For q > 0, the kinetic coefficient tq equals its shared-orbital value 1 plus (1 − q)(1 − q³)/(1 + q³). -/
theorem kinetic_coefficient_eq_one_plus_splitting_term (q tq : ℝ) (hq : 0 < q) (etq : tq = (2 - q + q ^ 4) / (1 + q ^ 3)) :
    tq = 1 + (1 - q) * (1 - q ^ 3) / (1 + q ^ 3) := by
  subst etq
  field_simp
  ring

/-- For q > 0, the repulsion coefficient wq equals its shared-orbital value 5/8 minus (1 − q)(5 + q)/[8(1 + q³)]. -/
theorem repulsion_coefficient_eq_five_eighths_minus_splitting_term (q wq : ℝ) (hq : 0 < q) (ewq : wq = (4 * q + q ^ 2 + 5 * q ^ 3) / (8 * (1 + q ^ 3))) :
    wq = 5 / 8 - (1 - q) * (5 + q) / (8 * (1 + q ^ 3)) := by
  subst ewq
  field_simp
  ring

/-- Inserting the mean exponent zt = (2Z − wq)/(2·tq) into the singlet energy gives Eopt = −(2Z − wq)²/(4·tq). -/
theorem singlet_energy_at_stationary_mean_exponent (Z q tq wq Eopt : ℝ) (hZ : 0 < Z) (hq : 0 < q) (hne : 4 * tq ≠ 0) (hne1 : 2 * tq ≠ 0)
    (etq : tq = (2 - q + q ^ 4) / (1 + q ^ 3))
    (ewq : wq = (4 * q + q ^ 2 + 5 * q ^ 3) / (8 * (1 + q ^ 3)))
    (eEopt : Eopt = (-(2 * Z - wq) ^ 2) / (4 * tq)) :
    (2 - q + q ^ 4) / (1 + q ^ 3) * ((2 * Z - wq) / (2 * tq)) ^ 2 - 2 * Z * ((2 * Z - wq) / (2 * tq)) + (4 * q + q ^ 2 + 5 * q ^ 3) / (8 * (1 + q ^ 3)) * ((2 * Z - wq) / (2 * tq)) = Eopt := by
  subst eEopt ewq etq
  field_simp
  ring

/-- At q = 1, where both electrons share one orbital, the formula for Eopt gives −(Z − 5/16)². -/
theorem energy_formula_for_shared_orbital (Z : ℝ) (hZ : 0 < Z) (hne : 4 * ((2 - 1 + 1 ^ 4) / (1 + 1 ^ 3)) ≠ 0) :
    (-(2 * Z - (4 * 1 + 1 ^ 2 + 5 * 1 ^ 3) / (8 * (1 + 1 ^ 3))) ^ 2) / (4 * ((2 - 1 + 1 ^ 4) / (1 + 1 ^ 3))) = -(Z - 5 / 16) ^ 2 := by
  ring

/-- At q = 0, the formula for Eopt gives −Z²/2, the hydrogen-like ground energy left when one electron is removed. -/
theorem energy_formula_at_q_zero_eq_threshold (Z : ℝ) (hZ : 0 < Z) (hne : 4 * ((2 - 0 + 0 ^ 4) / (1 + 0 ^ 3)) ≠ 0)
    (hne1 : 8 * (1 + 0 ^ 3) ≠ 0) (hne2 : 1 + 0 ^ 3 ≠ 0) :
    (-(2 * Z - (4 * 0 + 0 ^ 2 + 5 * 0 ^ 3) / (8 * (1 + 0 ^ 3))) ^ 2) / (4 * ((2 - 0 + 0 ^ 4) / (1 + 0 ^ 3))) = (-Z ^ 2) / 2 := by
  ring

/-- With zs = Pq/[8(1 − q)Qq], the formula for Eopt evaluated at the nuclear charge Zs = tq·zs + wq/2 equals Es = −tq·zs². This holds for q > 0 with nonzero denominators. -/
theorem energy_formula_on_parametric_solution (q tq Pq Qq zs Es wq Zs : ℝ) (hq : 0 < q) (hne : 8 * (1 - q) * Qq ≠ 0)
    (hne1 : 4 * ((2 - q + q ^ 4) / (1 + q ^ 3)) ≠ 0)
    (etq : tq = (2 - q + q ^ 4) / (1 + q ^ 3))
    (ePq : Pq = 4 + 2 * q + 15 * q ^ 2 - 8 * q ^ 3 - q ^ 4)
    (eQq : Qq = 1 + q + 7 * q ^ 2 + q ^ 3 + q ^ 4 + q ^ 5)
    (ezs : zs = Pq / (8 * (1 - q) * Qq)) (eEs : Es = (-tq) * zs ^ 2)
    (ewq : wq = (4 * q + q ^ 2 + 5 * q ^ 3) / (8 * (1 + q ^ 3)))
    (eZs : Zs = tq * zs + wq / 2) :
    (-(2 * Zs - (4 * q + q ^ 2 + 5 * q ^ 3) / (8 * (1 + q ^ 3))) ^ 2) / (4 * ((2 - q + q ^ 4) / (1 + q ^ 3))) = Es := by
  subst eZs ewq eEs ezs eQq ePq etq
  grind

/-- For H⁻ (Z = 1) and positive exponents, the energy (a² + b²)/2 − (a + b) + Jc of a single unsymmetrised product, measured from the threshold −1/2, equals (a − 1)²/2 + b²[1/2 − b(2a + b)/(a + b)³]. -/
theorem hydride_single_product_energy_relative_to_threshold (a b : ℝ) (ha : 0 < a) (hb : 0 < b) :
    (a ^ 2 + b ^ 2) / 2 - 1 * (a + b) + a * b * (a ^ 2 + 3 * a * b + b ^ 2) / (a + b) ^ 3 + 1 / 2 = (a - 1) ^ 2 / 2 + b ^ 2 * (1 / 2 - b * (2 * a + b) / (a + b) ^ 3) := by
  field_simp
  ring

end InnerAndOuterOrbitalsInTwo
